import Mathlib

/-!
# Tungsten oxidation by ferric ions regenerated by peroxide in a sealed slurry film

Slurry fills the gap between tungsten (x = 0) and a polishing pad (x = hs). Fe³⁺ oxidises the tungsten and is reduced to Fe²⁺ at a rate per area of ksy times its surface concentration. Peroxide, held uniform and constant, reoxidises Fe²⁺ with pseudo-first-order rate constant qs. Both ions have diffusivity Ds, migration is neglected, and no iron leaves the film, so the total iron concentration Cs stays uniform. These five parameters are positive.

The gap in units of the reaction–diffusion length √(Ds/qs) is ph = hs·√(qs/Ds), and ms = √(Ds·qs)·tanh ph is the regeneration velocity. The theorems take as given the steady Fe²⁺ concentration profile, ksy/(ksy + ms)·Cs·cosh((hs − x)·√(qs/Ds))/cosh ph, and the steady molar flux of electrons from the tungsten, Js = ksy·Cs/(1 + ksy/ms).
-/

open Real

namespace TungstenOxidationByFerricIonsRegenerated

/-- The derivative of the steady Fe²⁺ concentration profile with respect to x vanishes at the pad, x = hs. -/
theorem ferrous_profile_has_zero_gradient_at_pad (Ds qs ksy hs Cs : ℝ) (hDs : 0 < Ds) (hqs : 0 < qs) (hksy : 0 < ksy) (hhs : 0 < hs)
    (hCs : 0 < Cs) :
    deriv (fun x ↦ ksy / (ksy + √(Ds * qs) * tanh (hs * √(qs / Ds))) * Cs * cosh ((hs - x) * √(qs / Ds)) / cosh (hs * √(qs / Ds))) hs = 0 := by
  have hder : HasDerivAt (fun x ↦ ksy / (ksy + √(Ds * qs) * tanh (hs * √(qs / Ds))) * Cs * cosh ((hs - x) * √(qs / Ds)) / cosh (hs * √(qs / Ds))) _ hs :=
    ((((hasDerivAt_id' _).const_sub hs).mul_const (√(qs / Ds))).cosh.const_mul (ksy / (ksy + √(Ds * qs) * tanh (hs * √(qs / Ds))) * Cs)).div_const (cosh (hs * √(qs / Ds)))
  rw [hder.deriv]
  norm_num

/-- For the steady electron flux Js = ksy·Cs/(1 + ksy/ms), the ratio Cs/Js of total iron concentration to flux is the sum of the reciprocals of the surface rate constant ksy and the regeneration velocity ms. -/
theorem reciprocal_surface_and_regeneration_velocities_add (Ds qs ksy hs Cs ph ms Js : ℝ) (hDs : 0 < Ds) (hqs : 0 < qs) (hksy : 0 < ksy)
    (hhs : 0 < hs) (hCs : 0 < Cs) (eph : ph = hs * √(qs / Ds))
    (ems : ms = √(Ds * qs) * tanh ph) (eJs : Js = ksy * Cs / (1 + ksy / ms)) :
    Cs / Js = 1 / ksy + 1 / ms := by
  subst eJs ems eph
  field_simp

end TungstenOxidationByFerricIonsRegenerated
